import Mathlib

/-!
# Active site pairs in a protonation model of ceria–silica polishing

In this model of ceria polishing silica, each surface carries one kind of two-state site in equilibrium with a slurry of proton activity a = 10^(−pH). The pH-independent acid constants are KS for SiOH ⇌ SiO⁻ + H⁺ and KC for CeOH₂⁺ ⇌ CeOH + H⁺. Sites mix ideally and are independent. The removal rate is taken proportional to the probability Φ that a silica–ceria pair is active, meaning SiO⁻ with CeOH₂⁺.

With proton binding constants qS = 1/KS and qC = 1/KC, the pair states SiO⁻/CeOH, SiOH/CeOH, SiO⁻/CeOH₂⁺ and SiOH/CeOH₂⁺ have grand canonical weights 1, a·qS, a·qC and a²·qS·qC. Their sum is the partition function Ξ.

The peak shape Φ = 1/(1+r²+2r·cosh u) uses r = √(KC/KS) and u = (ln 10)(pH−pH*), where pH* = −½·log₁₀(KS·KC) is the mean of the two pK values.
-/

open Real

namespace ActiveSitePairsInAProtonation

/-- The deprotonated fraction of silica sites, θ = KS/(KS + a), satisfies the law of mass action a·θ/(1 − θ) = KS. -/
theorem silanolate_fraction_satisfies_mass_action (a KS : ℝ) (ha : 0 < a) (hKS : 0 < KS) (hne : 1 - KS / (KS + a) ≠ 0) :
    a * (KS / (KS + a)) / (1 - KS / (KS + a)) = KS := by
  grind

/-- The protonated fraction of ceria sites, θ = a/(a + KC), satisfies the law of mass action a·(1 − θ)/θ = KC. -/
theorem protonated_ceria_fraction_satisfies_mass_action (a KC : ℝ) (ha : 0 < a) (hKC : 0 < KC) :
    a * (1 - a / (a + KC)) / (a / (a + KC)) = KC := by
  field_simp
  ring

/-- The reciprocal of the active-pair probability, Ξ/(a·qC), equals 1 + qS/qC + 1/(a·qC) + a·qS. -/
theorem reciprocal_active_probability_expansion (a qS qC : ℝ) (ha : 0 < a) (hqS : 0 < qS) (hqC : 0 < qC) :
    (1 + a * qS + a * qC + a ^ 2 * qS * qC) / (a * qC) = 1 + qS / qC + 1 / (a * qC) + a * qS := by
  field_simp
  ring

/-- The weight a/KC of the active state divided by the partition function of the pair equals the product of the SiO⁻ fraction KS/(KS + a) and the CeOH₂⁺ fraction a/(a + KC). -/
theorem active_probability_eq_product_of_site_fractions (a KS KC : ℝ) (ha : 0 < a) (hKS : 0 < KS) (hKC : 0 < KC) :
    a / KC / (1 + a / KS + a / KC + a ^ 2 / (KS * KC)) = KS / (KS + a) * (a / (a + KC)) := by
  field_simp
  ring

/-- Replacing r by 1/r at fixed u, which corresponds to exchanging the two pK values, multiplies the peak shape 1/(1 + r² + 2r·cosh u) by r². -/
theorem inverting_r_scales_peak_by_r_squared (r u : ℝ) (hr : 0 < r) :
    1 / (1 + 1 / r ^ 2 + 2 * cosh u / r) = r ^ 2 / (1 + r ^ 2 + 2 * r * cosh u) := by
  field_simp
  ring

end ActiveSitePairsInAProtonation
